import Mathlib

/-!
# Steady states of metal growth with a suppressor that is buried and desorbs

A metal grows at speed v = v₀u + v₁(1−u), with bare site fraction su = u and v₁ < v₀. Per site, a suppressor adsorbs at rate kCₛu, desorbs at rate k_d(1−u) and is buried at rate βv(1−u). There are G sites per area; suppressor diffuses (coefficient D) through a layer of thickness d from bulk concentration C_b to surface concentration Cₛ.

Symbols: sc = Cₛ/C_b; supply sm = m = D/(kGd); leakage sr = r = v₁/(v₀−v₁); desorption sd = δ = k_d/(kC_b); sa = m^(1/3); sb = r^(1/3); sy = y = u − δ(1−u).

In steady state, Λ = β(v₀−v₁)/(kC_b), set by the interfacial potential, equals m[u−δ(1−u)]/[(m+u)(r+u)(1−u)]. Without desorption, m/Λ equals h(u) = (m+u)(r+u)(1−u)/u; several steady states at one potential require h to rise somewhere.
-/

open Real

namespace SteadyStatesOfMetalGrowthWith

/-- The concentration ratio Cₛ/C_b = [m + δ(1−u)]/(m+u) satisfies the balance between diffusive supply and net uptake, m(1 − Cₛ/C_b) = (Cₛ/C_b)u − δ(1−u). -/
theorem surface_concentration_satisfies_diffusion_balance (su sm sd sc : ℝ) (hsu : 0 < su) (hsm : 0 < sm) (hsd : 0 < sd)
    (esc : sc = (sm + sd * (1 - su)) / (sm + su)) :
    sm * (1 - sc) = sc * su - sd * (1 - su) := by
  subst esc
  field_simp
  ring

/-- For positive u, m and r, the derivative of h(u) = (m+u)(r+u)(1−u)/u with respect to the bare fraction u is 1 − m − r − mr/u² − 2u. -/
theorem slope_of_steady_state_curve_without_desorption (su sm sr : ℝ) (hsu : 0 < su) (hsm : 0 < sm) (hsr : 0 < sr) :
    deriv (fun su ↦ (sm + su) * (sr + su) * (1 - su) / su) su = 1 - sm - sr - sm * sr / su ^ 2 - 2 * su := by
  have hder : HasDerivAt (fun su ↦ (sm + su) * (sr + su) * (1 - su) / su) _ su :=
    ((((hasDerivAt_id' _).const_add sm).fun_mul ((hasDerivAt_id' _).const_add sr)).fun_mul ((hasDerivAt_id' _).const_sub 1)).fun_div (hasDerivAt_id' _) (by positivity)
  rw [hder.deriv]
  field_simp
  ring

/-- With a = m^(1/3) and b = r^(1/3), the expression 1 − a³ − b³ − 3ab for the largest slope of h factors as (1 − a − b)(1 + a + b + a² + b² − ab). -/
theorem largest_slope_expression_factors (sa sb : ℝ) (hsa : 0 < sa) (hsb : 0 < sb) :
    1 - sa ^ 3 - sb ^ 3 - 3 * sa * sb = (1 - sa - sb) * (1 + sa + sb + sa ^ 2 + sb ^ 2 - sa * sb) := by
  ring

/-- Substituting u = (δ+y)/(1+δ) turns the steady-state expression for Λ into m(1+δ)³y/[(m_δ+y)(r_δ+y)(1−y)], where m_δ = m + δ(1+m) and r_δ = r + δ(1+r), provided the denominators are nonzero. -/
theorem steady_state_relation_in_shifted_bare_fraction (sy sm sr sd : ℝ) (hsy : 0 < sy) (hsm : 0 < sm) (hsr : 0 < sr) (hsd : 0 < sd)
    (hne : (sm + (sd + sy) / (1 + sd)) * (sr + (sd + sy) / (1 + sd)) * (1 - (sd + sy) / (1 + sd)) ≠ 0)
    (hne1 : (sm + sd * (1 + sm) + sy) * (sr + sd * (1 + sr) + sy) * (1 - sy) ≠ 0) :
    sm * ((sd + sy) / (1 + sd) - sd * (1 - (sd + sy) / (1 + sd))) / ((sm + (sd + sy) / (1 + sd)) * (sr + (sd + sy) / (1 + sd)) * (1 - (sd + sy) / (1 + sd))) = sm * (1 + sd) ^ 3 * sy / ((sm + sd * (1 + sm) + sy) * (sr + sd * (1 + sr) + sy) * (1 - sy)) := by
  field_simp
  ring

/-- At u₀ = δ/(1+δ), the bare fraction at vanishing growth, the leakage ratio (r+u₀)/(1−u₀) equals r + δ(1+r). -/
theorem leakage_ratio_at_vanishing_growth (sr sd : ℝ) (hsr : 0 < sr) (hsd : 0 < sd) (hne : 1 - sd / (1 + sd) ≠ 0) :
    (sr + sd / (1 + sd)) / (1 - sd / (1 + sd)) = sr + sd * (1 + sr) := by
  field_simp
  ring

end SteadyStatesOfMetalGrowthWith
